import Mathlib

/-!
# Quantum capacitance and Einstein ratio of a two-dimensional electron sheet: two derivatives

Electrons of charge −q occupy one parabolic subband of a sheet at uniform temperature T, with Fermi–Dirac statistics and a constant density of states g per area and energy. In the theorems, s is the reduced Fermi energy (E_F − E₁)/(k_B T), where E_F is the electrochemical potential and E₁ the subband bottom; log is the natural logarithm.

The sheet density is n = g k_B T log(1 + exp s), so log(1 + exp s) is the reduced density n/(g k_B T). Its derivative with respect to s is C_q/(q²g), where C_q = q² ∂n/∂E_F, at fixed E₁ and T, is the quantum capacitance per area. Vanishing current in equilibrium gives the ratio of diffusivity D to mobility μ as D/μ = qn/C_q. In units of k_B T/q, this Einstein ratio is (1 + exp(−s)) log(1 + exp s). These physical relations are taken as given; the theorems compute the derivatives.
-/

open Real

namespace QuantumCapacitanceAndEinsteinRatioOf

/-- The derivative of the reduced density log(1 + exp s) with respect to the reduced Fermi energy s is 1/(1 + exp(−s)), the quantum capacitance in units of q²g. -/
theorem deriv_reduced_density (s : ℝ) :
    deriv (fun s ↦ log (1 + exp s)) s = 1 / (1 + exp (-s)) := by
  have hder : HasDerivAt (fun s ↦ log (1 + exp s)) _ s :=
    ((hasDerivAt_id' _).exp.const_add 1).log (by positivity)
  rw [hder.deriv]
  simp only [Real.exp_add, Real.exp_sub, Real.exp_neg]
  field_simp
  ring

/-- The Einstein ratio in units of k_B T/q, (1 + exp(−s)) log(1 + exp s), has the derivative 1 − exp(−s) log(1 + exp s) with respect to the reduced Fermi energy s. -/
theorem deriv_reduced_einstein_ratio (s : ℝ) :
    deriv (fun s ↦ (1 + exp (-s)) * log (1 + exp s)) s = 1 - exp (-s) * log (1 + exp s) := by
  have hder : HasDerivAt (fun s ↦ (1 + exp (-s)) * log (1 + exp s)) _ s :=
    ((hasDerivAt_id' _).fun_neg.exp.const_add 1).fun_mul (((hasDerivAt_id' _).exp.const_add 1).log (by positivity))
  rw [hder.deriv]
  simp only [Real.exp_add, Real.exp_sub, Real.exp_neg]
  field_simp
  ring

end QuantumCapacitanceAndEinsteinRatioOf
